import Mathlib

/-!
# Threshold shift of aged transistors: mean defect count, variance ratio and mean shift

Ageing shifts a transistor's threshold voltage by D, a sum of independent, exponentially distributed steps of mean eta, one per charged defect. The number N of charged defects is independent of the steps and Poisson distributed with mean n. The following expressions are taken as given.

The generating function ⟨z^N⟩ is exp(n(z − 1)). The cumulant generating function ln⟨exp(sD)⟩ is n(1/(1 − s·eta) − 1) for s < 1/eta. Here z and s are auxiliary variables.

For gate area S, the fresh threshold variance is A²/S and eta = hs/S, with A and hs independent of area. With D independent of the fresh threshold, the ratio of aged to fresh variance is 1 + 2·hs·ms/A², where ms is the mean shift. The fresh threshold difference of two independent devices of equal area has variance y/S, so y = 2A² is the squared pair coefficient.
-/

open Real

namespace ThresholdShiftOfAgedTransistorsMean

/-- The generating function exp(n(z − 1)) of the number of charged defects has derivative n, the mean count, with respect to z at z = 1. -/
theorem count_generating_function_deriv_at_one_eq_mean_count (n : ℝ) (hn : 0 < n) :
    deriv (fun z ↦ exp (n * (z - 1))) 1 = n := by
  have hder : HasDerivAt (fun z ↦ exp (n * (z - 1))) _ 1 :=
    (((hasDerivAt_id' _).sub_const 1).const_mul n).exp
  rw [hder.deriv]
  norm_num

/-- With A² written as y/2, half the squared pair coefficient, the expression 1 + 2·hs·ms/A² for the ratio of aged to fresh threshold variance equals 1 + 4·hs·ms/y. -/
theorem variance_ratio_in_terms_of_pair_coefficient (y hs ms : ℝ) (hy : 0 < y) (hhs : 0 < hs) (hms : 0 < ms) :
    1 + 2 * hs * ms / (y / 2) = 1 + 4 * hs * ms / y := by
  ring

/-- The cumulant generating function n(1/(1 − s·eta) − 1) of the threshold shift has derivative n·eta with respect to s at s = 0: the mean number of charged defects times the mean step. -/
theorem first_cumulant_of_shift_eq_mean_count_mul_mean_step (n eta : ℝ) (hn : 0 < n) (heta : 0 < eta) (hne : 1 - 0 * eta ≠ 0) :
    deriv (fun s ↦ n * (1 / (1 - s * eta) - 1)) 0 = n * eta := by
  have hder : HasDerivAt (fun s ↦ n * (1 / (1 - s * eta) - 1)) _ 0 :=
    (((hasDerivAt_const _ 1).fun_div (((hasDerivAt_id' _).mul_const eta).const_sub 1) (by positivity)).sub_const 1).const_mul n
  rw [hder.deriv]
  ring

end ThresholdShiftOfAgedTransistorsMean
